import Mathlib

/-!
# Charge and depth of a trapped sheet in a tunnel oxide from Fowler–Nordheim currents

An oxide of thickness ds and permittivity es lies between ideal planar electrodes L and R at voltage magnitude Vs. It traps a sheet of charge Qs per area at distance ss from L; for electrons, Qn = −Qs > 0. Fields count positive from anode to cathode. The current density follows the Fowler–Nordheim law J = A·F²·exp(−B/F) = aa·us²·exp(−bs/us), where F is the cathode field, us = F·ds, aa = A/ds², bs = B·ds, and A, B are constants. The deficit Vs−us is Dp with L as cathode and Dm with R as cathode. Electrostatics gives Dp = Qn·(ds−ss)/es and Dm = Qn·ss/es, so the inferred charge magnitude per area is es·(Dp+Dm)/ds and the inferred relative depth is Dm/(Dp+Dm). An offset vv makes the actual voltage Vs+vv with L as cathode and Vs−vv with R as cathode.
-/

open Real

namespace ChargeAndDepthOfATrapped

/-- With L as cathode, the average field Vs/ds, the sheet's own field Qs/(2·es) and the uniform field (Qs/es)·(1/2 − ss/ds) of the charge moved between the electrodes add up to the cathode field Vs/ds + (Qs/es)·(1 − ss/ds). -/
theorem cathode_field_as_sum_of_contributions (Vs ds es ss Qs : ℝ) (hVs : 0 < Vs) (hds : 0 < ds) (hes : 0 < es) (hss : 0 < ss) :
    Vs / ds + Qs / (2 * es) + Qs / es * (1 / 2 - ss / ds) = Vs / ds + Qs / es * (1 - ss / ds) := by
  ring

/-- With L as cathode, the average field Vs/ds, the sheet's own field −Qs/(2·es) and the uniform field (Qs/es)·(1/2 − ss/ds) of the charge moved between the electrodes add up to the anode field Vs/ds − (Qs/es)·ss/ds. -/
theorem anode_field_as_sum_of_contributions (Vs ds es ss Qs : ℝ) (hVs : 0 < Vs) (hds : 0 < ds) (hes : 0 < es) (hss : 0 < ss) :
    Vs / ds - Qs / (2 * es) + Qs / es * (1 / 2 - ss / ds) = Vs / ds - Qs / es * ss / ds := by
  ring

/-- The derivative of the logarithm of the Fowler–Nordheim current density with respect to us is 2/us + bs/us². -/
theorem slope_of_log_fowler_nordheim_current (aa bs us : ℝ) (haa : 0 < aa) (hbs : 0 < bs) (hus : 0 < us) :
    deriv (fun us ↦ log (aa * us ^ 2 * exp ((-bs) / us))) us = 2 / us + bs / us ^ 2 := by
  have hder : HasDerivAt (fun us ↦ log (aa * us ^ 2 * exp ((-bs) / us))) _ us :=
    ((((hasDerivAt_id' _).fun_pow 2).const_mul aa).fun_mul ((hasDerivAt_const _ (-bs)).fun_div (hasDerivAt_id' _) (by positivity)).exp).log (by positivity)
  rw [hder.deriv]
  field_simp
  ring

/-- At fixed Dm, the derivative of the relative depth r = Dm/(Dp + Dm) with respect to Dp is −r/(Dp + Dm). -/
theorem relative_depth_derivative_in_forward_deficit (Dp Dm : ℝ) (hDp : 0 < Dp) (hDm : 0 < Dm) :
    deriv (fun Dp ↦ Dm / (Dp + Dm)) Dp = (-(Dm / (Dp + Dm))) / (Dp + Dm) := by
  have hder : HasDerivAt (fun Dp ↦ Dm / (Dp + Dm)) _ Dp :=
    (hasDerivAt_const _ Dm).fun_div ((hasDerivAt_id' _).add_const Dm) (by positivity)
  rw [hder.deriv]
  field_simp
  ring

/-- At fixed Dp, the derivative of the relative depth r = Dm/(Dp + Dm) with respect to Dm is (1 − r)/(Dp + Dm). -/
theorem relative_depth_derivative_in_reverse_deficit (Dp Dm : ℝ) (hDp : 0 < Dp) (hDm : 0 < Dm) :
    deriv (fun Dm ↦ Dm / (Dp + Dm)) Dm = (1 - Dm / (Dp + Dm)) / (Dp + Dm) := by
  have hder : HasDerivAt (fun Dm ↦ Dm / (Dp + Dm)) _ Dm :=
    (hasDerivAt_id' _).fun_div ((hasDerivAt_id' _).const_add Dp) (by positivity)
  rw [hder.deriv]
  field_simp

/-- At fixed deficits and permittivity, the derivative of the logarithm of the inferred charge magnitude es·(Dp + Dm)/ds with respect to the thickness ds is −1/ds. -/
theorem log_charge_derivative_in_thickness (ds es Dp Dm : ℝ) (hds : 0 < ds) (hes : 0 < es) (hDp : 0 < Dp) (hDm : 0 < Dm) :
    deriv (fun ds ↦ log (es * (Dp + Dm) / ds)) ds = (-1) / ds := by
  have hder : HasDerivAt (fun ds ↦ log (es * (Dp + Dm) / ds)) _ ds :=
    ((hasDerivAt_const _ (es * (Dp + Dm))).fun_div (hasDerivAt_id' _) (by positivity)).log (by positivity)
  rw [hder.deriv]
  field_simp
  ring

/-- If the actual voltages are Vs + vv and Vs − vv but the deficits are reckoned from Vs and have a nonzero sum, the inferred relative depth is the true value ss/ds plus vv/S, where S = Qn·ds/es. -/
theorem voltage_offset_shifts_inferred_relative_depth (Vs ds es ss Qn vv : ℝ) (hVs : 0 < Vs) (hds : 0 < ds) (hes : 0 < es) (hss : 0 < ss)
    (hQn : 0 < Qn)
    (hne : Vs - (Vs + vv - Qn * (ds - ss) / es) + (Vs - (Vs - vv - Qn * ss / es)) ≠ 0) :
    (Vs - (Vs - vv - Qn * ss / es)) / (Vs - (Vs + vv - Qn * (ds - ss) / es) + (Vs - (Vs - vv - Qn * ss / es))) = ss / ds + vv / (Qn * ds / es) := by
  grind

end ChargeAndDepthOfATrapped
